import Mathlib

/-!
# Silane growth by silylene insertion: first-order effect of slower loss

Silylene, at fixed concentration s, inserts irreversibly into silanes SiₙH₂ₙ₊₂ with a size-independent rate constant kᵢ. The monomer concentration c₁ is held fixed, and size n is lost at rate qₙ. In the steady state, kᵢs·cₙ₋₁ = (kᵢs + qₙ)·cₙ for n ≥ 2. If all these loss rates equal q, the distribution is geometric, with ratio r = kᵢs/(kᵢs + q) and number mean size 1 + kᵢs/q.

In the theorems, x = kᵢs/q is the ratio of growth rate to reference loss rate, so r = x/(x + 1). A reduced loss rate is written q(1 − w·y), where y > 0 is the fractional reduction and w switches it on (w = 0: none, w = 1: full). In the first theorem, y is the reduction for size n relative to disilane, whose loss rate is q. In the second, y is one reduction common to all sizes.
-/

open Real

namespace SilaneGrowthBySilyleneInsertionFirst

/-- The ratio of neighbouring concentrations, cₙ/cₙ₋₁ = x/(x + 1 − w·y), has derivative r(1 − r)·y with respect to w at w = 0, where r = x/(x + 1) and 1 − r = 1/(x + 1). -/
theorem concentration_ratio_first_order_in_loss_reduction (x y : ℝ) (hx : 0 < x) (hy : 0 < y) (hne : x + 1 - 0 * y ≠ 0) :
    deriv (fun w ↦ x / (x + 1 - w * y)) 0 = x / (x + 1) * (1 / (x + 1)) * y := by
  have hder : HasDerivAt (fun w ↦ x / (x + 1 - w * y)) _ 0 :=
    (hasDerivAt_const _ x).fun_div (((hasDerivAt_id' _).mul_const y).const_sub (x + 1)) (by positivity)
  rw [hder.deriv]
  field_simp
  ring

/-- The equal-loss expression for the mean size, evaluated at the common loss rate q(1 − w·y), is 1 + x/(1 − w·y). Its derivative with respect to w at w = 0 is x·y. -/
theorem equal_loss_mean_size_first_order_in_uniform_loss_reduction (x y : ℝ) (hx : 0 < x) (hy : 0 < y) (hne : 1 - 0 * y ≠ 0) :
    deriv (fun w ↦ 1 + x / (1 - w * y)) 0 = x * y := by
  have hder : HasDerivAt (fun w ↦ 1 + x / (1 - w * y)) _ 0 :=
    ((hasDerivAt_const _ x).fun_div (((hasDerivAt_id' _).mul_const y).const_sub 1) (by positivity)).const_add 1
  rw [hder.deriv]
  ring

end SilaneGrowthBySilyleneInsertionFirst
